import Mathlib

/-!
# Reactant depletion in a radial-flow silicon nitride reactor

Dichlorosilane, dilute in excess ammonia, flows outward over an annular susceptor and deposits silicon nitride. The state is steady, temperature and pressure are uniform, the gas is well mixed in height, and radial diffusion is neglected. The consumption per unit area is kk·c, with kk the surface rate constant and c the dichlorosilane concentration.

Here r is the radius, s0 the inlet radius, Qq the inlet volumetric flow, and cg the Gaussian profile for c/c₀, where c₀ is the inlet concentration. At constant flow, the balance on a ring is Qq·dc/dr = −2π·r·kk·c.

With gas expansion, the flow is Qq·(1 + ee·X), where X is the fraction of dichlorosilane converted and ee = 5x₀/3, with x₀ its inlet mole fraction. In the scaled area ξ = π·kk·(r² − s0²)/Qq, the balance then reads dX/dξ = (1 − X)/(1 + ee·X).
-/

open Real

namespace ReactantDepletionInARadialFlow

/-- For positive r, s0, kk and Qq, the Gaussian profile cg = exp(−π·kk·(r² − s0²)/Qq) satisfies the constant-flow ring balance Qq·d(cg)/dr = −2π·r·kk·cg. -/
theorem gaussian_profile_satisfies_ring_balance (r s0 kk Qq cg : ℝ) (hr : 0 < r) (hs0 : 0 < s0) (hkk : 0 < kk) (hQq : 0 < Qq)
    (ecg : cg = exp ((-π) * kk * (r ^ 2 - s0 ^ 2) / Qq)) :
    Qq * deriv (fun r ↦ exp ((-π) * kk * (r ^ 2 - s0 ^ 2) / Qq)) r = (-2) * π * r * kk * cg := by
  subst ecg
  have hder : HasDerivAt (fun r ↦ exp ((-π) * kk * (r ^ 2 - s0 ^ 2) / Qq)) _ r :=
    (((((hasDerivAt_id' _).fun_pow 2).sub_const (s0 ^ 2)).const_mul ((-π) * kk)).div_const Qq).exp
  rw [hder.deriv]
  field_simp
  ring

/-- For ee > 0 and X > 0 with X ≠ 1, the expression ξ(X) = −(1 + ee)·ln(1 − X) − ee·X for the scaled area has the derivative dξ/dX = (1 + ee·X)/(1 − X). This is the reciprocal of the right-hand side of the balance with gas expansion. -/
theorem deriv_scaled_area_wrt_conversion_with_gas_expansion (X ee : ℝ) (hX : 0 < X) (hee : 0 < ee) (hne : 1 - X ≠ 0) :
    deriv (fun X ↦ (-(1 + ee)) * log (1 - X) - ee * X) X = (1 + ee * X) / (1 - X) := by
  have hder : HasDerivAt (fun X ↦ (-(1 + ee)) * log (1 - X) - ee * X) _ X :=
    ((((hasDerivAt_id' _).const_sub 1).log hne).const_mul (-(1 + ee))).fun_sub ((hasDerivAt_id' _).const_mul ee)
  rw [hder.deriv]
  field_simp
  ring

end ReactantDepletionInARadialFlow
